import Mathlib

/-!
# Electrostatic force and potential energy of a beam between two electrodes

A beam moves between two identical fixed electrodes, both held at the same constant voltage Vb relative to the beam. Its displacement from the midpoint is x, and the vacuum gaps are d − x and d + x, so d is the gap on each side when the beam is centred. The fields are those of parallel plates, without fringing. S is the vacuum permittivity times the area over which one electrode faces the beam. The mechanical restoring force is −(K1·x + K3·x³). The beam oscillates without damping between the turning points ±b. Cap is the total capacitance at x, and Upot is the total potential energy at x for constant voltage, made up of the elastic energy and −Cap·Vb²/2.
-/

open Real

namespace ElectrostaticForceAndPotentialEnergyOf

/-- The electrostatic force on the beam, Vb²/2 times the derivative of the total capacitance with respect to x, equals 2·S·Vb²·d·x/(d² − x²)². -/
theorem electrostatic_force_from_capacitance_gradient (x d S Vb : ℝ) (hx : 0 < x) (hd : 0 < d) (hS : 0 < S) (hVb : 0 < Vb) (hne : d - x ≠ 0)
    (hne1 : (d ^ 2 - x ^ 2) ^ 2 ≠ 0) :
    deriv (fun x ↦ S / (d - x) + S / (d + x)) x * Vb ^ 2 / 2 = 2 * S * Vb ^ 2 * d * x / (d ^ 2 - x ^ 2) ^ 2 := by
  have hder : HasDerivAt (fun x ↦ S / (d - x) + S / (d + x)) _ x :=
    ((hasDerivAt_const _ S).fun_div ((hasDerivAt_id' _).const_sub d) hne).fun_add ((hasDerivAt_const _ S).fun_div ((hasDerivAt_id' _).const_add d) (by positivity))
  rw [hder.deriv]
  grind

/-- The potential energy at the turning point b minus that at x equals (b² − x²)/2 times the bracket K1 + K3·(b² + x²)/2 − 2·S·Vb²·d/((d² − b²)·(d² − x²)). -/
theorem potential_energy_difference_factorization (x b d S Vb K1 K3 Cap Upot : ℝ) (hx : 0 < x) (hb : 0 < b) (hd : 0 < d) (hS : 0 < S)
    (hVb : 0 < Vb) (hK1 : 0 < K1) (hK3 : 0 < K3) (hne : d - x ≠ 0) (hne1 : d - b ≠ 0)
    (hne2 : (d ^ 2 - b ^ 2) * (d ^ 2 - x ^ 2) ≠ 0) (eCap : Cap = S / (d - x) + S / (d + x))
    (eUpot : Upot = K1 * x ^ 2 / 2 + K3 * x ^ 4 / 4 - Cap * Vb ^ 2 / 2) :
    K1 * b ^ 2 / 2 + K3 * b ^ 4 / 4 - (S / (d - b) + S / (d + b)) * Vb ^ 2 / 2 - Upot = (b ^ 2 - x ^ 2) / 2 * (K1 + K3 * (b ^ 2 + x ^ 2) / 2 - 2 * S * Vb ^ 2 * d / ((d ^ 2 - b ^ 2) * (d ^ 2 - x ^ 2))) := by
  subst eUpot eCap
  grind

end ElectrostaticForceAndPotentialEnergyOf
